import Mathlib

/-!
# Variance factor of a face temperature extrapolated from equally spaced thermometers

Heat flows steadily through a pad between two bars, with no side losses and a linear temperature profile in each bar. Each bar carries n thermometers, the first at distance d from the pad face and the others behind it at equal pitch p. The readings have uncorrelated errors of mean zero and standard deviation σ. The face temperature, extrapolated by a least-squares line, has variance σ²V with V = 1/n + x̄²/Sxx. Here x̄ is the mean distance from the face and Sxx is the sum of squared deviations of the distances from x̄ in one bar. For this layout, x̄ = d + (n − 1)p/2 and Sxx = p²n(n² − 1)/12. The theorems take these expressions as given and treat n as a real number. V5 denotes the closed form of V in terms of n and d/p.
-/

open Real

namespace VarianceFactorOfAFaceTemperature

/-- For positive d, p and n with n(n² − 1) ≠ 0, inserting x̄ = d + (n − 1)p/2 and Sxx = p²n(n² − 1)/12 into the variance factor 1/n + x̄²/Sxx gives V5 = 1/n + 3(2d/p + n − 1)²/(n(n² − 1)). -/
theorem variance_factor_for_equal_spacing (d p n V5 : ℝ) (hd : 0 < d) (hp : 0 < p) (hn : 0 < n) (hne : n * (n ^ 2 - 1) ≠ 0)
    (hne1 : p ^ 2 * n * (n ^ 2 - 1) / 12 ≠ 0)
    (eV5 : V5 = 1 / n + 3 * (2 * d / p + n - 1) ^ 2 / (n * (n ^ 2 - 1))) :
    1 / n + (d + (n - 1) * p / 2) ^ 2 / (p ^ 2 * n * (n ^ 2 - 1) / 12) = V5 := by
  subst eV5
  field_simp
  ring

/-- When the first thermometer lies half a pitch from the face, d = p/2, the closed form of the variance factor equals (4n² − 1)/(n(n² − 1)), for positive p and n with n(n² − 1) ≠ 0. -/
theorem variance_factor_with_first_thermometer_at_half_pitch (p n : ℝ) (hp : 0 < p) (hn : 0 < n) (hne : n * (n ^ 2 - 1) ≠ 0) :
    1 / n + 3 * (2 * (p / 2) / p + n - 1) ^ 2 / (n * (n ^ 2 - 1)) = (4 * n ^ 2 - 1) / (n * (n ^ 2 - 1)) := by
  grind

end VarianceFactorOfAFaceTemperature
